import Mathlib

/-!
# Oxide polishing with a Gaussian planarisation kernel and a contact height

An oxide film over metal lines is polished. Initially its raised areas lie za above the line tops and zb above its recessed areas. The effective density rr is the raised-area fraction averaged with a Gaussian kernel, whose value at offset (x, y) is wk and whose standard deviation per axis is sg; lam is a scale factor.

The raised and recessed levels, under pressures p₊ and p₋, fall at rates Kk·p₊/P and Kk·p₋/P (Preston's law), where P is the applied pressure and Kk the unpatterned removal rate. Load balance reads rr·p₊ + (1−rr)·p₋ = P. Recessed areas carry load only once the step hs falls below the contact height bb; then p₋ = P(1−hs/bb).

For this regime, at time tt, the theorems take as given hs = bb·exp[(zb−bb)/bb − Kk·tt/(rr·bb)], raised height M+(1−rr)·hs and recessed height M−rr·hs, with weighted height M = za−zb−Kk·tt+zb·rr.
-/

open Real

namespace OxidePolishingWithAGaussianPlanarisation

/-- Multiplying x, y and the width sg by the same positive factor lam divides the Gaussian kernel by lam². -/
theorem gaussian_kernel_scaling (x y sg lam wk : ℝ) (hsg : 0 < sg) (hlam : 0 < lam)
    (ewk : wk = exp ((-(x ^ 2 + y ^ 2)) / (2 * sg ^ 2)) / (2 * π * sg ^ 2)) :
    exp ((-((lam * x) ^ 2 + (lam * y) ^ 2)) / (2 * (lam * sg) ^ 2)) / (2 * π * (lam * sg) ^ 2) = wk / lam ^ 2 := by
  subst ewk
  field_simp

/-- At the time rr·(zb − bb)/Kk, the exponential expression for the step equals the contact height bb. -/
theorem step_equals_contact_height_at_contact_time (Kk zb bb rr : ℝ) (hKk : 0 < Kk) (hzb : 0 < zb) (hbb : 0 < bb) (hrr : 0 < rr) :
    bb * exp ((zb - bb) / bb - Kk * (rr * (zb - bb) / Kk) / (rr * bb)) = bb := by
  simp only [Real.exp_add, Real.exp_sub, Real.exp_neg]
  field_simp

/-- The time derivative of the exponential step hs is −Kk·hs/(rr·bb). -/
theorem step_decay_rate (Kk tt zb bb rr hs : ℝ) (hKk : 0 < Kk) (htt : 0 < tt) (hzb : 0 < zb) (hbb : 0 < bb)
    (hrr : 0 < rr) (ehs : hs = bb * exp ((zb - bb) / bb - Kk * tt / (rr * bb))) :
    deriv (fun tt ↦ bb * exp ((zb - bb) / bb - Kk * tt / (rr * bb))) tt = (-Kk) * hs / (rr * bb) := by
  subst ehs
  have hder : HasDerivAt (fun tt ↦ bb * exp ((zb - bb) / bb - Kk * tt / (rr * bb))) _ tt :=
    ((((hasDerivAt_id' _).const_mul Kk).div_const (rr * bb)).const_sub ((zb - bb) / bb)).exp.const_mul bb
  rw [hder.deriv]
  ring

/-- With the exponential step, the time derivative of the recessed height is −Kk·(1 − hs/bb). This is Preston's law for the pressure p₋ = P(1 − hs/bb). -/
theorem recessed_height_time_derivative (Kk tt za zb bb rr hs : ℝ) (hKk : 0 < Kk) (htt : 0 < tt) (hza : 0 < za) (hzb : 0 < zb)
    (hbb : 0 < bb) (hrr : 0 < rr)
    (ehs : hs = bb * exp ((zb - bb) / bb - Kk * tt / (rr * bb))) :
    deriv (fun tt ↦ za - zb - Kk * tt + zb * rr - rr * (bb * exp ((zb - bb) / bb - Kk * tt / (rr * bb)))) tt = (-Kk) * (1 - hs / bb) := by
  subst ehs
  have hder : HasDerivAt (fun tt ↦ za - zb - Kk * tt + zb * rr - rr * (bb * exp ((zb - bb) / bb - Kk * tt / (rr * bb)))) _ tt :=
    ((((hasDerivAt_id' _).const_mul Kk).const_sub (za - zb)).add_const (zb * rr)).fun_sub ((((((hasDerivAt_id' _).const_mul Kk).div_const (rr * bb)).const_sub ((zb - bb) / bb)).exp.const_mul bb).const_mul rr)
  rw [hder.deriv]
  field_simp
  ring

/-- With the exponential step, the time derivative of the raised height is −Kk·[1 − (1 − rr)(1 − hs/bb)]/rr. This is Preston's law for the pressure p₊ given by the load balance. -/
theorem raised_height_time_derivative (Kk tt za zb bb rr hs : ℝ) (hKk : 0 < Kk) (htt : 0 < tt) (hza : 0 < za) (hzb : 0 < zb)
    (hbb : 0 < bb) (hrr : 0 < rr)
    (ehs : hs = bb * exp ((zb - bb) / bb - Kk * tt / (rr * bb))) :
    deriv (fun tt ↦ za - zb - Kk * tt + zb * rr + (1 - rr) * (bb * exp ((zb - bb) / bb - Kk * tt / (rr * bb)))) tt = (-Kk) * (1 - (1 - rr) * (1 - hs / bb)) / rr := by
  subst ehs
  have hder : HasDerivAt (fun tt ↦ za - zb - Kk * tt + zb * rr + (1 - rr) * (bb * exp ((zb - bb) / bb - Kk * tt / (rr * bb)))) _ tt :=
    ((((hasDerivAt_id' _).const_mul Kk).const_sub (za - zb)).add_const (zb * rr)).fun_add ((((((hasDerivAt_id' _).const_mul Kk).div_const (rr * bb)).const_sub ((zb - bb) / bb)).exp.const_mul bb).const_mul (1 - rr))
  rw [hder.deriv]
  field_simp
  ring

/-- With the exponential step and at fixed time, the derivative of the raised height with respect to the effective density rr is zb·(1 + ε), where ε = (hs/zb)·[(1 − rr)·Kk·tt/(rr²·bb) − 1]. -/
theorem raised_height_derivative_in_effective_density (Kk tt za zb bb rr hs : ℝ) (hKk : 0 < Kk) (htt : 0 < tt) (hza : 0 < za) (hzb : 0 < zb)
    (hbb : 0 < bb) (hrr : 0 < rr)
    (ehs : hs = bb * exp ((zb - bb) / bb - Kk * tt / (rr * bb))) :
    deriv (fun rr ↦ za - zb - Kk * tt + zb * rr + (1 - rr) * (bb * exp ((zb - bb) / bb - Kk * tt / (rr * bb)))) rr = zb * (1 + hs / zb * ((1 - rr) * Kk * tt / (rr ^ 2 * bb) - 1)) := by
  subst ehs
  have hder : HasDerivAt (fun rr ↦ za - zb - Kk * tt + zb * rr + (1 - rr) * (bb * exp ((zb - bb) / bb - Kk * tt / (rr * bb)))) _ rr :=
    (((hasDerivAt_id' _).const_mul zb).const_add (za - zb - Kk * tt)).fun_add (((hasDerivAt_id' _).const_sub 1).fun_mul ((((hasDerivAt_const _ (Kk * tt)).fun_div ((hasDerivAt_id' _).mul_const bb) (by positivity)).const_sub ((zb - bb) / bb)).exp.const_mul bb))
  rw [hder.deriv]
  field_simp
  ring

end OxidePolishingWithAGaussianPlanarisation
